import Mathlib

/-!
# Permittivity of a polar oxide with a damped phonon and a Debye dipole

A model polar oxide responds linearly and isotropically to a real field growing as exp(λt), with λ > 0, which corresponds to the imaginary frequency ω = iλ. Its relative permittivity has the high-frequency value e1 and a Debye dipole term that contributes d1 to the static permittivity.

In the first theorem there is also a phonon, with static contribution s1, undamped angular frequency ω₀ at zero field E, and damping rate γ, the coefficient in ω₀² − ω² − iγω. Here x1 = λ/ω₀, g1 = γ/ω₀ and k1 = 1/(ω₀τ), where τ is the dipole's relaxation time at constant E.

In the second theorem the dipole term is the only delayed response. Here x1 = λ itself, and t1 is the relaxation time τ.
-/

open Real

namespace PermittivityOfAPolarOxideWith

/-- The permittivity of the phonon and dipole together, divided by its high-frequency value and multiplied by the phonon and relaxation denominators, is a cubic polynomial in the scaled growth rate x1. Its constant term is k1 times the ratio of static to high-frequency permittivity. -/
theorem phonon_debye_permittivity_numerator_eq_cubic (e1 s1 d1 g1 k1 x1 : ℝ) (he1 : 0 < e1) (hs1 : 0 < s1) (hd1 : 0 < d1) (hg1 : 0 < g1)
    (hk1 : 0 < k1) (hx1 : 0 < x1) :
    (x1 ^ 2 + g1 * x1 + 1) * (x1 + k1) * (e1 + s1 / (x1 ^ 2 + g1 * x1 + 1) + d1 * k1 / (x1 + k1)) / e1 = x1 ^ 3 + (g1 + k1 + k1 * d1 / e1) * x1 ^ 2 + (1 + g1 * k1 + (s1 + g1 * k1 * d1) / e1) * x1 + k1 * (e1 + s1 + d1) / e1 := by
  field_simp
  ring

/-- The reciprocal of a Debye permittivity is again of Debye form, running from 1/(e1 + d1) in the static limit to 1/e1 at high frequency. Its relaxation time is t1 multiplied by the ratio of high-frequency to static permittivity, e1/(e1 + d1). -/
theorem inverse_debye_permittivity_has_debye_form (e1 d1 x1 t1 : ℝ) (he1 : 0 < e1) (hd1 : 0 < d1) (hx1 : 0 < x1) (ht1 : 0 < t1) :
    1 / (e1 + d1 / (1 + x1 * t1)) = 1 / e1 - (1 / e1 - 1 / (e1 + d1)) / (1 + x1 * t1 * e1 / (e1 + d1)) := by
  field_simp
  ring

end PermittivityOfAPolarOxideWith
